import Mathlib

/-!
# Radical loss and storage in a plasma ALD half-cycle

In a well-mixed reactor, a plasma produces g oxygen radicals per unit time. They are lost only at surfaces, by recombination or by converting reactive sites on a wafer of area A. Initially there are n sites per unit wafer area, all unreacted. One radical converts one site permanently, and s is the reaction probability per collision with a fully unreacted film. Every surface has received f radical collisions per unit area, and the unreacted fraction of sites is exp(−s f/n). The effective recombination area a is the sum, over chamber wall and film, of surface area times radicals lost by recombination per collision.

For the radicals stored in the gas, recombination is taken as the only loss. Here z is the time since production began in a gas without radicals, and w is the mean radical lifetime against recombination.
-/

open Real

namespace RadicalLossAndStorageInA

/-- The total number of radicals lost to recombination and reaction, a f + A n (1 − exp(−s f/n)), has the derivative a + s A exp(−s f/n) with respect to the collisions per unit area f. -/
theorem deriv_lost_radicals_wrt_collisions_per_area (a s f n A : ℝ) (ha : 0 < a) (hs : 0 < s) (hf : 0 < f) (hn : 0 < n) (hA : 0 < A) :
    deriv (fun f ↦ a * f + A * n * (1 - exp ((-s) * f / n))) f = a + s * A * exp ((-s) * f / n) := by
  have hder : HasDerivAt (fun f ↦ a * f + A * n * (1 - exp ((-s) * f / n))) _ f :=
    ((hasDerivAt_id' _).const_mul a).fun_add (((((hasDerivAt_id' _).const_mul (-s)).div_const n).exp.const_sub 1).const_mul (A * n))
  rw [hder.deriv]
  field_simp

/-- The stored radical number g w (1 − exp(−z/w)) changes in time at the production rate g minus the recombination rate, which is the stored number divided by w. -/
theorem deriv_stored_radicals_eq_production_sub_recombination (g w z : ℝ) (hg : 0 < g) (hw : 0 < w) (hz : 0 < z) :
    deriv (fun z ↦ g * w * (1 - exp ((-z) / w))) z = g - g * w * (1 - exp ((-z) / w)) / w := by
  have hder : HasDerivAt (fun z ↦ g * w * (1 - exp ((-z) / w))) _ z :=
    (((hasDerivAt_id' _).fun_neg.div_const w).exp.const_sub 1).const_mul (g * w)
  rw [hder.deriv]
  field_simp
  ring

end RadicalLossAndStorageInA
